import Mathlib

/-!
# Ambipolar currents and carrier profile in the base of an insulated-gate bipolar transistor

The wide n-type base of an insulated-gate bipolar transistor is treated in one dimension and in steady state. In high-level injection the electron and hole concentrations are equal, n = p. The mobilities are constant and obey the Einstein relation.

mup is the hole mobility, rb the ratio of electron to hole mobility, and vt the thermal voltage. Dns and Dps are the electron and hole diffusion coefficients, and Das is the ambipolar one. fe is the product p·E of carrier concentration and electric field, gr is the derivative dp/dx, and its is the total current divided by qA (elementary charge times area).

With a constant carrier lifetime, the profile is p(x) = Pz·sinh((wid − x)/len)/sinh(wid/len). Here x runs from the emitter edge, x = 0, to the collector edge, x = wid; Pz is the concentration at the emitter edge and len the ambipolar diffusion length.
-/

open Real

namespace AmbipolarCurrentsAndCarrierProfileIn

/-- The electron current divided by qA, given as drift plus diffusion, equals the fraction rb/(1 + rb) of its plus the ambipolar diffusion term Das·gr. -/
theorem electron_current_eq_total_share_add_ambipolar_diffusion (rb mup vt fe gr Dns Dps Das its : ℝ) (hrb : 0 < rb) (hmup : 0 < mup) (hvt : 0 < vt)
    (eDns : Dns = vt * rb * mup) (eDps : Dps = vt * mup)
    (eDas : Das = 2 * Dns * Dps / (Dns + Dps))
    (eits : its = (rb * mup + mup) * fe + (Dns - Dps) * gr) :
    rb * mup * fe + Dns * gr = rb / (1 + rb) * its + Das * gr := by
  subst eits eDas eDps eDns
  field_simp
  ring

/-- The hole current divided by qA, given as drift minus diffusion, equals the fraction 1/(1 + rb) of its minus the ambipolar diffusion term Das·gr. -/
theorem hole_current_eq_total_share_sub_ambipolar_diffusion (rb mup vt fe gr Dns Dps Das its : ℝ) (hrb : 0 < rb) (hmup : 0 < mup) (hvt : 0 < vt)
    (eDns : Dns = vt * rb * mup) (eDps : Dps = vt * mup)
    (eDas : Das = 2 * Dns * Dps / (Dns + Dps))
    (eits : its = (rb * mup + mup) * fe + (Dns - Dps) * gr) :
    mup * fe - Dps * gr = its / (1 + rb) - Das * gr := by
  subst eits eDas eDps eDns
  field_simp
  ring

/-- At x = 0, the emitter edge of the base, the carrier profile takes the value Pz. -/
theorem carrier_profile_at_emitter_edge (len wid Pz : ℝ) (hlen : 0 < len) (hwid : 0 < wid) (hPz : 0 < Pz) :
    Pz * sinh ((wid - 0) / len) / sinh (wid / len) = Pz := by
  field_simp
  ring

/-- At x = wid, the collector edge of the base, the carrier profile is zero. -/
theorem carrier_profile_vanishes_at_collector_edge (len wid Pz : ℝ) (hlen : 0 < len) (hwid : 0 < wid) (hPz : 0 < Pz) :
    Pz * sinh ((wid - wid) / len) / sinh (wid / len) = 0 := by
  norm_num

end AmbipolarCurrentsAndCarrierProfileIn
